import Mathlib

/-!
# Curved steps and the growth spiral at a dislocation on GaN

A spiral step on GaN turns rigidly about a dislocation. Steps have isotropic free energy bb per length; a formula unit covers area Om; dm is the driving force per formula unit, kt the thermal energy, r_c = bb·Om/dm the critical radius, x a circular island's radius. A step with curvature radius R has speed proportional to exp(dm/kt) − exp(bb·Om/(kt·R)). Define rho = R/r_c, zz = speed/v∞ (v∞: straight-step speed), ee = (angular velocity)·r_c/v∞, and ww = (position from the dislocation, projected on the step normal)/r_c. With ℓ = (arc length)/r_c, the spiral obeys dww/dℓ = zz/(ee·rho) and dzz/dℓ = ee·(1−ww/rho). The trapezoidal rule gives a recurrence for the gap rho−ww: gj and gg are its values at an interval's inner and outer ends, aa is half the interval's width in rho, and dd the increase of zz²/ee² across it.
-/

open Real

namespace CurvedStepsAndTheGrowthSpiral

/-- For a circular island of radius x, the derivative of the edge free energy with respect to x, divided by that of the number of formula units, equals the Gibbs–Thomson term bb·Om/x. -/
theorem island_edge_energy_per_added_formula_unit (x bb Om : ℝ) (hx : 0 < x) (hbb : 0 < bb) (hOm : 0 < Om)
    (hne : deriv (fun x ↦ π * x ^ 2 / Om) x ≠ 0) :
    deriv (fun x ↦ 2 * π * x * bb) x / deriv (fun x ↦ π * x ^ 2 / Om) x = bb * Om / x := by
  have hder1 : HasDerivAt (fun x ↦ 2 * π * x * bb) _ x :=
    ((hasDerivAt_id' _).const_mul (2 * π)).mul_const bb
  have hder2 : HasDerivAt (fun x ↦ π * x ^ 2 / Om) _ x :=
    (((hasDerivAt_id' _).fun_pow 2).const_mul π).div_const Om
  rw [hder1.deriv, hder2.deriv]
  field_simp
  ring

/-- For a step whose radius of curvature is rho critical radii, the speed relative to a straight step equals (exp(s) − exp(s/rho))/(exp(s) − 1), with s = dm/kt. -/
theorem reduced_step_speed_in_terms_of_reduced_radius (rho bb Om dm kt : ℝ) (hrho : 0 < rho) (hbb : 0 < bb) (hOm : 0 < Om) (hdm : 0 < dm)
    (hkt : 0 < kt) (hne : exp (dm / kt) - 1 ≠ 0) :
    (exp (dm / kt) - exp (bb * Om / (kt * rho * bb * Om / dm))) / (exp (dm / kt) - 1) = (exp (dm / kt) - exp (dm / kt / rho)) / (exp (dm / kt) - 1) := by
  field_simp

/-- The quotient of the expressions for dww/dℓ and dzz/dℓ, multiplied by the gap rho − ww, equals zz/ee², provided dzz/dℓ is not zero. -/
theorem spiral_equation_from_arc_length_derivatives (rho ww zz ee : ℝ) (hrho : 0 < rho) (hww : 0 < ww) (hzz : 0 < zz) (hee : 0 < ee)
    (hne : ee * (1 - ww / rho) ≠ 0) :
    (rho - ww) * (zz / (ee * rho)) / (ee * (1 - ww / rho)) = zz / ee ^ 2 := by
  grind

/-- In the inward recurrence gj = √((gg − aa)² + dd) − aa, the derivative of the inner gap gj with respect to the outer gap gg is (gg − aa)/(gj + aa). -/
theorem gap_recurrence_derivative (aa gg dd gj : ℝ) (haa : 0 < aa) (hgg : 0 < gg) (hdd : 0 < dd) (hne : gj + aa ≠ 0)
    (egj : gj = √((gg - aa) ^ 2 + dd) - aa) :
    deriv (fun gg ↦ √((gg - aa) ^ 2 + dd) - aa) gg = (gg - aa) / (gj + aa) := by
  subst egj
  have hder : HasDerivAt (fun gg ↦ √((gg - aa) ^ 2 + dd) - aa) _ gg :=
    (((((hasDerivAt_id' _).sub_const aa).fun_pow 2).add_const dd).sqrt (by positivity)).sub_const aa
  rw [hder.deriv]
  ring

end CurvedStepsAndTheGrowthSpiral
